import Mathlib

/-!
# Sensitivities of selectivity and asperity decay length inferred from copper dishing

Copper lines in oxide are polished under these premises: a flat mean pad plane, asperity heights with an exponential tail of decay length s, one asperity force law for both materials, and Preston's law. Let S be the copper-to-oxide removal rate ratio at equal pressure and speed. Here cb is the blanket copper removal rate, rr the steady oxide loss rate of the patterned array, rh the copper area fraction, and dd the steady dishing (depth of copper below oxide). The model gives S = (cb/rr − rh)/(1 − rh) and s = dd/ln S. Both Lsym and y denote ln S; log is the natural logarithm. A slurry with half the selectivity S and unchanged s has steady dishing dd·(1 − ln 2/y). The theorems compute partial derivatives of these expressions, as used in first-order error propagation.
-/

open Real

namespace SensitivitiesOfSelectivityAndAsperityDecay

/-- At fixed rr and rh, the derivative of ln S = ln((cb/rr − rh)/(1 − rh)) with respect to the blanket copper rate cb is r/((r − rh)·cb), where r = cb/rr. -/
theorem deriv_log_selectivity_wrt_blanket_rate (cb rr rh : ℝ) (hcb : 0 < cb) (hrr : 0 < rr) (hrh : 0 < rh) (hne : 1 - rh ≠ 0)
    (hne1 : cb / rr - rh ≠ 0) :
    deriv (fun cb ↦ log ((cb / rr - rh) / (1 - rh))) cb = cb / rr / (cb / rr - rh) / cb := by
  have hder : HasDerivAt (fun cb ↦ log ((cb / rr - rh) / (1 - rh))) _ cb :=
    ((((hasDerivAt_id' _).div_const rr).sub_const rh).div_const (1 - rh)).log (by positivity)
  rw [hder.deriv]
  field_simp

/-- At fixed cb and rh, the derivative of ln S = ln((cb/rr − rh)/(1 − rh)) with respect to the steady oxide loss rate rr is −r/((r − rh)·rr), where r = cb/rr. -/
theorem deriv_log_selectivity_wrt_oxide_loss_rate (cb rr rh : ℝ) (hcb : 0 < cb) (hrr : 0 < rr) (hrh : 0 < rh) (hne : 1 - rh ≠ 0)
    (hne1 : cb / rr - rh ≠ 0) :
    deriv (fun rr ↦ log ((cb / rr - rh) / (1 - rh))) rr = (-(cb / rr)) / (cb / rr - rh) / rr := by
  have hder : HasDerivAt (fun rr ↦ log ((cb / rr - rh) / (1 - rh))) _ rr :=
    ((((hasDerivAt_const _ cb).fun_div (hasDerivAt_id' _) (by positivity)).sub_const rh).div_const (1 - rh)).log (by positivity)
  rw [hder.deriv]
  field_simp
  ring

/-- At fixed dd, cb and rh, the derivative of the inferred decay length s = dd/ln S with respect to the steady oxide loss rate rr is (dd/Lsym²)·r/((r − rh)·rr), where r = cb/rr and Lsym = ln S is nonzero. -/
theorem deriv_decay_length_wrt_oxide_loss_rate (dd cb rr rh Lsym : ℝ) (hdd : 0 < dd) (hcb : 0 < cb) (hrr : 0 < rr) (hrh : 0 < rh)
    (hne : 1 - rh ≠ 0) (hne1 : log ((cb / rr - rh) / (1 - rh)) ≠ 0) (hne2 : cb / rr - rh ≠ 0)
    (hne3 : Lsym ^ 2 ≠ 0) (eLsym : Lsym = log ((cb / rr - rh) / (1 - rh))) :
    deriv (fun rr ↦ dd / log ((cb / rr - rh) / (1 - rh))) rr = dd / Lsym ^ 2 * (cb / rr) / (cb / rr - rh) / rr := by
  subst eLsym
  have hder : HasDerivAt (fun rr ↦ dd / log ((cb / rr - rh) / (1 - rh))) _ rr :=
    (hasDerivAt_const _ dd).fun_div (((((hasDerivAt_const _ cb).fun_div (hasDerivAt_id' _) (by positivity)).sub_const rh).div_const (1 - rh)).log (by positivity)) hne1
  rw [hder.deriv]
  grind

/-- At fixed measured dishing dd, the dishing dd·(1 − ln 2/y) predicted for half the selectivity has derivative dd·ln 2/y² with respect to y = ln S > 0, the logarithm of the original selectivity. -/
theorem deriv_half_selectivity_dishing_wrt_log_selectivity (dd y : ℝ) (hdd : 0 < dd) (hy : 0 < y) :
    deriv (fun y ↦ dd * (1 - log 2 / y)) y = dd * log 2 / y ^ 2 := by
  have hder : HasDerivAt (fun y ↦ dd * (1 - log 2 / y)) _ y :=
    (((hasDerivAt_const _ (log 2)).fun_div (hasDerivAt_id' _) (by positivity)).const_sub 1).const_mul dd
  rw [hder.deriv]
  ring

end SensitivitiesOfSelectivityAndAsperityDecay
